import Mathlib

/-!
# Residence time in a cylinder with inflow through a porous wall

Core gas enters a cylinder of radius a and length l through one end with axial speed u. More gas enters through the porous side wall with uniform inward speed w (volume flow per wall area). The flow is steady, the density constant, each cross-section mixed, and nothing mixes axially. The core gas then has the residence time (a/(2w))·ln(1 + 2wl/(au)). Two unmixed velocity fields, flat and parabolic, are also considered.

The symbol th is the time since a parcel entered, z the distance from the inlet, r the distance from the axis, r0 its initial value, and kk the rate 2w/a. In slab_volume_growth_equals_rim_inflow, b is the initial thickness of a slab moving with the gas. In dilution_factor_squared, b is the ratio of the wall flow 2πalw to the core flow πa²u. All variables are positive.
-/

open Real

namespace ResidenceTimeInACylinderWith

/-- The path z = (u/kk)·(exp(kk·th) − 1) has the time derivative u + kk·z, the section-mean axial speed at the parcel's position. -/
theorem exponential_path_solves_axial_motion (u th kk : ℝ) (hu : 0 < u) (hth : 0 < th) (hkk : 0 < kk) :
    deriv (fun th ↦ u / kk * (exp (kk * th) - 1)) th = u + kk * (u / kk) * (exp (kk * th) - 1) := by
  have hder : HasDerivAt (fun th ↦ u / kk * (exp (kk * th) - 1)) _ th :=
    (((hasDerivAt_id' _).const_mul kk).exp.sub_const 1).const_mul (u / kk)
  rw [hder.deriv]
  field_simp
  ring

/-- For a slab of thickness b·exp(2w·th/a), the time derivative of the volume equals the rim area times the wall speed w. -/
theorem slab_volume_growth_equals_rim_inflow (a w b th : ℝ) (ha : 0 < a) (hw : 0 < w) (hb : 0 < b) (hth : 0 < th) :
    deriv (fun th ↦ π * a ^ 2 * b * exp (2 * w * th / a)) th = 2 * π * a * b * exp (2 * w * th / a) * w := by
  have hder : HasDerivAt (fun th ↦ π * a ^ 2 * b * exp (2 * w * th / a)) _ th :=
    (((hasDerivAt_id' _).const_mul (2 * w)).div_const a).exp.const_mul (π * a ^ 2 * b)
  rw [hder.deriv]
  field_simp

/-- The dilution factor, the sum of the core flow πa²u and the wall flow 2πalw divided by the core flow, equals 1 + 2wl/(au). -/
theorem dilution_factor_from_volume_flows (a l w u : ℝ) (ha : 0 < a) (hl : 0 < l) (hw : 0 < w) (hu : 0 < u) :
    (π * a ^ 2 * u + 2 * π * a * l * w) / (π * a ^ 2 * u) = 1 + 2 * w * l / (a * u) := by
  field_simp

/-- The field with axial velocity u + 2wz/a and outward radial velocity −wr/a satisfies the axisymmetric continuity equation at constant density. -/
theorem flat_profile_satisfies_continuity (a w u z r : ℝ) (ha : 0 < a) (hw : 0 < w) (hu : 0 < u) (hz : 0 < z) (hr : 0 < r) :
    deriv (fun r ↦ r * ((-w) * r / a)) r / r + deriv (fun z ↦ u + 2 * w * z / a) z = 0 := by
  have hder1 : HasDerivAt (fun r ↦ r * ((-w) * r / a)) _ r :=
    (hasDerivAt_id' _).fun_mul (((hasDerivAt_id' _).const_mul (-w)).div_const a)
  have hder2 : HasDerivAt (fun z ↦ u + 2 * w * z / a) _ z :=
    (((hasDerivAt_id' _).const_mul (2 * w)).div_const a).const_add u
  rw [hder1.deriv, hder2.deriv]
  field_simp
  ring

/-- The radial path r = r0·exp(−(2w/a)·th/2) has the time derivative −wr/a, the radial velocity of the flat-profile field at the parcel's position. -/
theorem exponential_path_solves_radial_motion (a w th r0 : ℝ) (ha : 0 < a) (hw : 0 < w) (hth : 0 < th) (hr0 : 0 < r0) :
    deriv (fun th ↦ r0 * exp ((-(2 * w / a)) * th / 2)) th = (-w) * r0 * exp ((-(2 * w / a)) * th / 2) / a := by
  have hder : HasDerivAt (fun th ↦ r0 * exp ((-(2 * w / a)) * th / 2)) _ th :=
    (((hasDerivAt_id' _).const_mul (-(2 * w / a))).div_const 2).exp.const_mul r0
  rw [hder.deriv]
  ring

/-- The field with axial velocity 2(u + 2wz/a)(1 − (r/a)²) and outward radial velocity −w(2r/a − (r/a)³) satisfies the axisymmetric continuity equation at constant density. -/
theorem parabolic_profile_satisfies_continuity (a w u z r : ℝ) (ha : 0 < a) (hw : 0 < w) (hu : 0 < u) (hz : 0 < z) (hr : 0 < r) :
    deriv (fun r ↦ r * ((-w) * (2 * r / a - (r / a) ^ 3))) r / r + deriv (fun z ↦ 2 * (u + 2 * w * z / a) * (1 - (r / a) ^ 2)) z = 0 := by
  have hder1 : HasDerivAt (fun r ↦ r * ((-w) * (2 * r / a - (r / a) ^ 3))) _ r :=
    (hasDerivAt_id' _).fun_mul (((((hasDerivAt_id' _).const_mul 2).div_const a).fun_sub (((hasDerivAt_id' _).div_const a).fun_pow 3)).const_mul (-w))
  have hder2 : HasDerivAt (fun z ↦ 2 * (u + 2 * w * z / a) * (1 - (r / a) ^ 2)) _ z :=
    (((((hasDerivAt_id' _).const_mul (2 * w)).div_const a).const_add u).const_mul 2).mul_const (1 - (r / a) ^ 2)
  rw [hder1.deriv, hder2.deriv]
  grind

/-- Squaring the dilution factor 1 + b gives the same value as multiplying the flow ratio b in it by 2 + b. -/
theorem dilution_factor_squared (b : ℝ) (hb : 0 < b) :
    (1 + b) ^ 2 = 1 + b * (2 + b) := by
  ring

/-- The cylinder volume divided by the wall flow, times ln(1 + wall flow/core flow), equals the residence time expression (a/(2w))·ln(1 + 2wl/(au)). -/
theorem residence_time_formula_in_volume_flows (a l w u : ℝ) (ha : 0 < a) (hl : 0 < l) (hw : 0 < w) (hu : 0 < u) :
    π * a ^ 2 * l / (2 * π * a * l * w) * log (1 + 2 * π * a * l * w / (π * a ^ 2 * u)) = a / (2 * w) * log (1 + 2 * w * l / (a * u)) := by
  field_simp

end ResidenceTimeInACylinderWith
